import Mathlib

/-!
# Coagulation of Equal Spheres with a Constant Kernel

Equal spheres in a liquid merge irreversibly in pairs. At time x = 0 all are single, with number density n. Clusters of two different sizes merge at the rate w times the product of their densities, with one w for all sizes. The total cluster density is n / (1 + w·n·x/2).

On a ring of four sites, each of the four bonds is closed independently with probability g. In the suspension, clusters of k spheres have the density n·(1 − g)²·gᵏ⁻¹.

For diffusion to an absorbing sphere, a is the contact radius, y the distance from its centre, d the relative diffusion coefficient and n the density far away. The steady profile is n·(1 − a/y).

For the kernel of two diffusing spheres, a and b are their radii, v is the viscosity and w the thermal energy k_B·T. Their diffusion coefficients follow the Stokes–Einstein relation.
-/

open Real

namespace CoagulationOfEqualSpheresWithA

/-- The time derivative of the total cluster density is −w/2 times the square of that density. -/
theorem cluster_density_satisfies_rate_equation (x w n : ℝ) (hx : 0 < x) (hw : 0 < w) (hn : 0 < n) :
    deriv (fun x ↦ n / (1 + w * n * x / 2)) x = (-w) / 2 * (n / (1 + w * n * x / 2)) ^ 2 := by
  have hder : HasDerivAt (fun x ↦ n / (1 + w * n * x / 2)) _ x :=
    (hasDerivAt_const _ n).fun_div ((((hasDerivAt_id' _).const_mul (w * n)).div_const 2).const_add 1) (by positivity)
  rw [hder.deriv]
  field_simp
  ring

/-- The contributions of the ring's states to the expected number of single spheres add up to four times the squared probability that a bond is open. -/
theorem expected_single_spheres_on_ring (g : ℝ) (hg : 0 < g) :
    4 * (1 - g) ^ 4 + 8 * g * (1 - g) ^ 3 + 4 * g ^ 2 * (1 - g) ^ 2 = 4 * (1 - g) ^ 2 := by
  ring

/-- The fraction of spheres in clusters of four or more in the suspension equals the probability that a site of the ring belongs to a cluster of four. -/
theorem suspension_tail_fraction_eq_ring_probability (g : ℝ) (hg : 0 < g) :
    1 - (1 - g) ^ 2 * (1 + 2 * g + 3 * g ^ 2) = 4 * g ^ 3 * (1 - g) + g ^ 4 := by
  ring

/-- For the steady profile, the inward diffusion current through a sphere of radius y is 4π·d·a·n, whatever the value of y. -/
theorem inward_diffusion_current_of_steady_profile (y n a d : ℝ) (hy : 0 < y) (hn : 0 < n) (ha : 0 < a) (hd : 0 < d) :
    4 * π * y ^ 2 * d * deriv (fun y ↦ n * (1 - a / y)) y = 4 * π * d * a * n := by
  have hder : HasDerivAt (fun y ↦ n * (1 - a / y)) _ y :=
    (((hasDerivAt_const _ a).fun_div (hasDerivAt_id' _) (by positivity)).const_sub 1).const_mul n
  rw [hder.deriv]
  field_simp
  ring

/-- With Stokes–Einstein diffusion coefficients, 4π times the sum of the diffusion coefficients times the sum of the radii depends on the radii only through their ratio. -/
theorem brownian_kernel_in_terms_of_radii (w a b v : ℝ) (hw : 0 < w) (ha : 0 < a) (hb : 0 < b) (hv : 0 < v) :
    4 * π * (w / (6 * π * v * a) + w / (6 * π * v * b)) * (a + b) = 2 * w / (3 * v) * (2 + a / b + b / a) := by
  field_simp
  ring

end CoagulationOfEqualSpheresWithA
